import Mathlib

/-!
# Raised-cosine wrinkle of fixed width: slope, height and bending energy

An inextensible elastic sheet on a flat, rigid, frictionless substrate stores excess length by lifting off in a straight wrinkle of shallow slope. The coordinate x runs along the substrate, across the ridge, with the crest at x = 0. L is the full base width, measured along the substrate, and D is the excess length: the arc length of the detached part minus L. B is the bending stiffness: curvature κ stores the energy Bκ²/2 per unit area.

For |x| ≤ L/2 the sheet's height is the raised cosine w(x) = (A/2)(1 + cos(2πx/L)), where A = sL/π is the crest height and s is the largest slope. To leading order in the slope, this profile has the excess length π²A²/(4L) and the bending energy π⁴BA²/L³ per unit length of ridge. The profile and these two expressions are taken as given.
-/

open Real

namespace RaisedCosineWrinkleOfFixedWidth

/-- For positive L and s, the raised-cosine profile w(x) = (sL/(2π))(1 + cos(2πx/L)) has the slope dw/dx = −s sin(2πx/L). -/
theorem raised_cosine_slope (x L s : ℝ) (hL : 0 < L) (hs : 0 < s) :
    deriv (fun x ↦ s * L / (2 * π) * (1 + cos (2 * π * x / L))) x = (-s) * sin (2 * π * x / L) := by
  have hder : HasDerivAt (fun x ↦ s * L / (2 * π) * (1 + cos (2 * π * x / L))) _ x :=
    ((((hasDerivAt_id' _).const_mul (2 * π)).div_const L).cos.const_add 1).const_mul (s * L / (2 * π))
  rw [hder.deriv]
  field_simp

/-- For positive L and D, the excess length π²A²/(4L) equals D at the crest height A = (2/π)√(DL). -/
theorem crest_height_gives_excess_length (L D : ℝ) (hL : 0 < L) (hD : 0 < D) :
    π ^ 2 * (2 / π * √(D * L)) ^ 2 / (4 * L) = D := by
  field_simp
  rw [Real.sq_sqrt (by positivity)]
  ring

/-- For positive L, B and D, the bending energy π⁴BA²/L³ equals 4π²BD/L² at the crest height A = (2/π)√(DL). -/
theorem bending_energy_in_terms_of_excess_length (L B D : ℝ) (hL : 0 < L) (hB : 0 < B) (hD : 0 < D) :
    π ^ 4 * B * (2 / π * √(D * L)) ^ 2 / L ^ 3 = 4 * π ^ 2 * B * D / L ^ 2 := by
  field_simp
  rw [Real.sq_sqrt (by positivity)]
  ring

end RaisedCosineWrinkleOfFixedWidth
